import Mathlib

/-!
# Hole feedback on the cathode field of an oxide capacitor

In a metal–oxide–silicon capacitor with the metal as cathode, holes from impact ionisation in the oxide drift to the cathode and raise the field there. The model is steady and one-dimensional, with weak ionisation, no recombination, free exit of holes at the cathode and hole charge alone in Poisson's equation. The ionisation coefficient α and the hole velocity μₚf are taken at the cathode field f throughout.

The emitted current density is J = J₀ exp(−b1/f), and α = α₀ exp(−h1/f). With oxide thickness d and permittivity ε, K = J₀α₀d²/(3εμₚ). The oxide voltage V then obeys V/d = f − K exp(−(b1 + h1)/f)/f. The feedback strength is G = K·g, where g = exp(−(b1 + h1)/f)(b1 + h1 − f)/f³.
-/

open Real

namespace HoleFeedbackOnTheCathodeField

/-- The derivative of the mean oxide field V/d with respect to the cathode field is one minus the feedback strength G. -/
theorem deriv_mean_oxide_field_eq_one_sub_feedback (f b1 h1 K : ℝ) (hf : 0 < f) (hb1 : 0 < b1) (hh1 : 0 < h1) (hK : 0 < K) :
    deriv (fun f ↦ f - K * exp ((-(b1 + h1)) / f) / f) f = 1 - K * exp ((-(b1 + h1)) / f) * (b1 + h1 - f) / f ^ 3 := by
  have hder : HasDerivAt (fun f ↦ f - K * exp ((-(b1 + h1)) / f) / f) _ f :=
    (hasDerivAt_id' _).fun_sub ((((hasDerivAt_const _ (-(b1 + h1))).fun_div (hasDerivAt_id' _) (by positivity)).exp.const_mul K).fun_div (hasDerivAt_id' _) (by positivity))
  rw [hder.deriv]
  field_simp
  ring

/-- The derivative of g with respect to the cathode field f, divided by g, is (b1 + h1)/f² − 3/f − 1/(b1 + h1 − f). -/
theorem log_deriv_feedback_wrt_cathode_field (f b1 h1 g : ℝ) (hf : 0 < f) (hb1 : 0 < b1) (hh1 : 0 < h1) (hne : g ≠ 0)
    (hne1 : b1 + h1 - f ≠ 0) (eg : g = exp ((-(b1 + h1)) / f) * (b1 + h1 - f) / f ^ 3) :
    deriv (fun f ↦ exp ((-(b1 + h1)) / f) * (b1 + h1 - f) / f ^ 3) f / g = (b1 + h1) / f ^ 2 - 3 / f - 1 / (b1 + h1 - f) := by
  subst eg
  have hder : HasDerivAt (fun f ↦ exp ((-(b1 + h1)) / f) * (b1 + h1 - f) / f ^ 3) _ f :=
    (((hasDerivAt_const _ (-(b1 + h1))).fun_div (hasDerivAt_id' _) (by positivity)).exp.fun_mul ((hasDerivAt_id' _).const_sub (b1 + h1))).fun_div ((hasDerivAt_id' _).fun_pow 3) (by positivity)
  rw [hder.deriv]
  field_simp
  ring

/-- The derivative of g with respect to the emission parameter b1 at fixed cathode field, divided by g, is −1/f + 1/(b1 + h1 − f). -/
theorem log_deriv_feedback_wrt_emission_parameter (f b1 h1 g : ℝ) (hf : 0 < f) (hb1 : 0 < b1) (hh1 : 0 < h1) (hne : g ≠ 0)
    (hne1 : b1 + h1 - f ≠ 0) (eg : g = exp ((-(b1 + h1)) / f) * (b1 + h1 - f) / f ^ 3) :
    deriv (fun b1 ↦ exp ((-(b1 + h1)) / f) * (b1 + h1 - f) / f ^ 3) b1 / g = (-1) / f + 1 / (b1 + h1 - f) := by
  subst eg
  have hder : HasDerivAt (fun b1 ↦ exp ((-(b1 + h1)) / f) * (b1 + h1 - f) / f ^ 3) _ b1 :=
    ((((hasDerivAt_id' _).add_const h1).fun_neg.div_const f).exp.fun_mul (((hasDerivAt_id' _).add_const h1).sub_const f)).div_const (f ^ 3)
  rw [hder.deriv]
  field_simp

end HoleFeedbackOnTheCathodeField
